import Mathlib

/-!
# Random fields in a diluted antiferromagnet: single-site averages

An Ising antiferromagnet of moments μ lies in a uniform field B, with sites vacated independently at random. Reversing the spins of one sublattice gives a ferromagnet in random fields; the model keeps these fields and leaves the bonds undiluted.

Here dl = μB/(k_B T), with T the temperature, and x is the vacancy probability. A site's occupation n is 0 with probability x and 1 otherwise. Its field in units of k_B T is ζ·dl·n, where ζ = ±1 labels the sublattice. The unsigned field dl·n has mean (1 − x)·dl.

With all other fields fixed, the thermal mean of the site's spin is taken as ζ·tanh(w + dl·n), where w, independent of n, is the dimensionless effective field from the other spins, multiplied by ζ. The symbol covar denotes the covariance, over n alone, of dl·n with tanh(w + dl·n).
-/

open Real

namespace RandomFieldsInADilutedAntiferromagnet

/-- The unsigned field dl·n, equal to dl with probability 1 − x and to 0 with probability x, has mean square deviation x(1 − x)·dl² from its mean (1 − x)·dl. -/
theorem variance_of_dilution_field (dl x : ℝ) (hdl : 0 < dl) (hx : 0 < x) :
    (1 - x) * (dl - (1 - x) * dl) ^ 2 + x * (0 - (1 - x) * dl) ^ 2 = x * (1 - x) * dl ^ 2 := by
  ring

/-- The covariance of dl·n with tanh(w + dl·n), written as an average over the two occupations of one site, equals x(1 − x)·dl·[tanh(w + dl) − tanh w]. -/
theorem covariance_of_unsigned_field_with_tanh (w dl x covar : ℝ) (hdl : 0 < dl) (hx : 0 < x)
    (ecovar : covar = (1 - x) * (dl - (1 - x) * dl) * tanh (w + dl) + x * (0 - (1 - x) * dl) * tanh w) :
    covar = x * (1 - x) * dl * (tanh (w + dl) - tanh w) := by
  subst ecovar
  ring

/-- At fixed w, the derivative of the ratio cosh w / cosh(w + dl) with respect to dl, taken at dl = 0, is −tanh w. -/
theorem deriv_cosh_ratio_at_zero_field (w : ℝ) :
    deriv (fun dl ↦ cosh w / cosh (w + dl)) 0 = -tanh w := by
  have hder : HasDerivAt (fun dl ↦ cosh w / cosh (w + dl)) _ 0 :=
    (hasDerivAt_const _ (cosh w)).fun_div ((hasDerivAt_id' _).const_add w).cosh (by positivity)
  rw [hder.deriv]
  simp only [Real.sinh_eq, Real.cosh_eq, Real.tanh_eq_sinh_div_cosh]
  field_simp
  ring

end RandomFieldsInADilutedAntiferromagnet
